import Mathlib

/-!
# Idle-line precession in a synchronised resonant CNOT under constant exchange

Two spins in a Si/SiGe double dot have constant exchange energy J. Neglecting flip-flop terms, the drive on the control and decoherence, the target has two lines separated by J. A drive of Rabi frequency Ω is resonant with one, so the idle line has detuning −J. In the rotating-wave approximation the idle target has splitting W = √(J² + ħ²Ω²) and completes W/(2ħΩ) cycles during a π pulse of length π/Ω.

The symbol n is the intended number of idle cycles, physically a positive integer and in the theorems a positive real. The synchronised drive is ħΩ = J/√(4n² − 1). Wrongly taking the detuning as −J/2 gives ħΩ = J/(2√(4n² − 1)). For these drives, each left-hand side below is (W/ħΩ)², written as W²/J² = 1 + (ħΩ/J)² times (J/ħΩ)². The theorems prove the algebraic simplifications.
-/

open Real

namespace IdleLinePrecessionInASynchronised

/-- For n > 0 with 4n² − 1 ≠ 0, the expression for (W/ħΩ)² at idle detuning −J and the synchronised drive, (ħΩ/J)² = 1/(4n² − 1), equals 4n². -/
theorem synchronised_drive_squared_splitting_ratio (n : ℝ) (hn : 0 < n) (hne : 4 * n ^ 2 - 1 ≠ 0) :
    (1 + 1 / (4 * n ^ 2 - 1)) * (4 * n ^ 2 - 1) = 4 * n ^ 2 := by
  field_simp
  ring

/-- For n > 0 with 4(4n² − 1) ≠ 0, the expression for (W/ħΩ)² at the true idle detuning −J and half the synchronised Rabi frequency, (ħΩ/J)² = 1/(4(4n² − 1)), equals 16n² − 3. -/
theorem halved_drive_squared_splitting_ratio (n : ℝ) (hn : 0 < n) (hne : 4 * (4 * n ^ 2 - 1) ≠ 0) :
    (1 + 1 / (4 * (4 * n ^ 2 - 1))) * 4 * (4 * n ^ 2 - 1) = 16 * n ^ 2 - 3 := by
  grind

end IdleLinePrecessionInASynchronised
